import Mathlib

/-!
# Diffusion-controlled growth of compound layers between two elements, with Pd₂Si and PdSi as an example

Compound layers of fixed composition grow by diffusion between elements A (left) and B, without interface barriers. A layer has B fraction ci, thickness x, atomic volume Om, transport coefficients LA, LB and interdiffusion flux Kk/x; z is distance from its left face; growth is dx/dt. Its Gibbs energy per atom, gi, lies depth below the chord joining its left and right neighbours' gl, gr. Their fluxes are Jl, Jr; the composition steps are dl, dr; wi=1/dl+1/dr; sl, sr are the chemical potential difference μ_B−μ_A at its faces.

Two layers have B fractions c1, c2, thicknesses y1, y2, growth rates f1, f2, fluxes Ja, Jb and common Om; ka, kb are their products Om·Kk; es=kb/ka; rs=Jb/Ja. The coefficients q=1/(c2−c1), p=q+1/c1, r=q+1/(1−c2) also appear as qn, pn, rn. Pd (A), Pd₂Si, PdSi, Si (B) have Gibbs energies per atom g0, g1, g2, g3.
-/

open Real

namespace DiffusionControlledGrowthOfCompoundLayers

/-- The change sr − sl of μ_B − μ_A across a layer equals wi times the depth of its Gibbs energy below the chord of its neighbours. -/
theorem potential_step_eq_weight_mul_depth (dl dr gi gl gr depth sl sr wi : ℝ) (hdl : 0 < dl) (hdr : 0 < dr) (hgi : 0 < gi)
    (hgl : 0 < gl) (hgr : 0 < gr) (edepth : depth = (dr * gl + dl * gr) / (dl + dr) - gi)
    (esl : sl = (gi - gl) / dl) (esr : sr = (gr - gi) / dr) (ewi : wi = 1 / dl + 1 / dr) :
    sr - sl = wi * depth := by
  subst ewi esr esl edepth
  field_simp
  ring

/-- Let m = μ_B − μ_A vary linearly across the layer between its interface values, with μ_A = gi − ci·m and μ_B = gi + (1 − ci)·m. Then the interdiffusion flux −ci·LA·∂μ_A/∂z + (1 − ci)·LB·∂μ_B/∂z equals (ci²·LA + (1 − ci)²·LB)·wi·depth/x. -/
theorem interdiffusion_flux_inversely_proportional_to_thickness (ci dl dr gi gl gr LA LB x z depth wi : ℝ) (hci : 0 < ci) (hdl : 0 < dl) (hdr : 0 < dr)
    (hgi : 0 < gi) (hgl : 0 < gl) (hgr : 0 < gr) (hLA : 0 < LA) (hLB : 0 < LB) (hx : 0 < x)
    (hz : 0 < z) (edepth : depth = (dr * gl + dl * gr) / (dl + dr) - gi)
    (ewi : wi = 1 / dl + 1 / dr) :
    ci * ((-LA) * deriv (fun z ↦ gi - ci * ((gi - gl) / dl + ((gr - gi) / dr - (gi - gl) / dl) * z / x)) z) + (1 - ci) * LB * deriv (fun z ↦ gi + (1 - ci) * ((gi - gl) / dl + ((gr - gi) / dr - (gi - gl) / dl) * z / x)) z = (ci ^ 2 * LA + (1 - ci) ^ 2 * LB) * wi * depth / x := by
  subst ewi edepth
  have hder1 : HasDerivAt (fun z ↦ gi - ci * ((gi - gl) / dl + ((gr - gi) / dr - (gi - gl) / dl) * z / x)) _ z :=
    (((((hasDerivAt_id' _).const_mul ((gr - gi) / dr - (gi - gl) / dl)).div_const x).const_add ((gi - gl) / dl)).const_mul ci).const_sub gi
  have hder2 : HasDerivAt (fun z ↦ gi + (1 - ci) * ((gi - gl) / dl + ((gr - gi) / dr - (gi - gl) / dl) * z / x)) _ z :=
    (((((hasDerivAt_id' _).const_mul ((gr - gi) / dr - (gi - gl) / dl)).div_const x).const_add ((gi - gl) / dl)).const_mul (1 - ci)).const_add gi
  rw [hder1.deriv, hder2.deriv]
  field_simp
  ring

/-- The growth rate Om·[(Kk/x − Jl)/dl + (Kk/x − Jr)/dr] of a layer equals Om·wi times the difference between its own flux and the weighted mean (dr·Jl + dl·Jr)/(dl + dr) of its neighbours' fluxes. -/
theorem growth_rate_eq_own_flux_minus_mean_neighbour_flux (dl dr x Om Kk Jl Jr growth wi : ℝ) (hdl : 0 < dl) (hdr : 0 < dr) (hx : 0 < x)
    (hOm : 0 < Om) (hKk : 0 < Kk) (hJl : 0 < Jl) (hJr : 0 < Jr)
    (egrowth : growth = Om * ((Kk / x - Jl) / dl + (Kk / x - Jr) / dr))
    (ewi : wi = 1 / dl + 1 / dr) :
    growth = Om * wi * (Kk / x - (dr * Jl + dl * Jr) / (dl + dr)) := by
  subst ewi egrowth
  field_simp
  ring

/-- Under the two-layer growth equations f1 = p·ka/y1 − q·kb/y2 and f2 = r·kb/y2 − q·ka/y1, the rate of change of the flux ratio rs = es·y1/y2, formed by the chain rule, is ka·rs·Ps/(es·y1²). Here Ps is the quadratic es·(p − q·rs) − rs·(r·rs − q). -/
theorem flux_ratio_rate_of_change (p q r ka kb y1 y2 es rs Ps f1 f2 : ℝ) (hp : 0 < p) (hq : 0 < q) (hr : 0 < r)
    (hka : 0 < ka) (hkb : 0 < kb) (hy1 : 0 < y1) (hy2 : 0 < y2) (ees : es = kb / ka)
    (ers : rs = es * y1 / y2) (ePs : Ps = es * (p - q * rs) - rs * (r * rs - q))
    (ef1 : f1 = p * ka / y1 - q * kb / y2) (ef2 : f2 = r * kb / y2 - q * ka / y1) :
    deriv (fun y1 ↦ kb / ka * y1 / y2) y1 * f1 + deriv (fun y2 ↦ kb / ka * y1 / y2) y2 * f2 = ka * rs * Ps / (es * y1 ^ 2) := by
  subst ef2 ef1 ePs ers ees
  have hder1 : HasDerivAt (fun y1 ↦ kb / ka * y1 / y2) _ y1 :=
    ((hasDerivAt_id' _).const_mul (kb / ka)).div_const y2
  have hder2 : HasDerivAt (fun y2 ↦ kb / ka * y1 / y2) _ y2 :=
    (hasDerivAt_const _ (kb / ka * y1)).fun_div (hasDerivAt_id' _) (by positivity)
  rw [hder1.deriv, hder2.deriv]
  field_simp
  ring

/-- The rate of change 2·y1·f1 of the squared thickness of the first layer equals 2·ka·(p − q·rs). -/
theorem first_layer_squared_thickness_rate (p q ka kb y1 y2 f1 es rs : ℝ) (hp : 0 < p) (hq : 0 < q) (hka : 0 < ka) (hkb : 0 < kb)
    (hy1 : 0 < y1) (hy2 : 0 < y2) (ef1 : f1 = p * ka / y1 - q * kb / y2) (ees : es = kb / ka)
    (ers : rs = es * y1 / y2) :
    2 * y1 * f1 = 2 * ka * (p - q * rs) := by
  subst ers ees ef1
  field_simp

/-- The rate of change 2·y2·f2 of the squared thickness of the second layer equals 2·kb·(r − q/rs). -/
theorem second_layer_squared_thickness_rate (q r ka kb y1 y2 f2 es rs : ℝ) (hq : 0 < q) (hr : 0 < r) (hka : 0 < ka) (hkb : 0 < kb)
    (hy1 : 0 < y1) (hy2 : 0 < y2) (ef2 : f2 = r * kb / y2 - q * ka / y1) (ees : es = kb / ka)
    (ers : rs = es * y1 / y2) :
    2 * y2 * f2 = 2 * kb * (r - q / rs) := by
  subst ers ees ef2
  field_simp

/-- The relative growth rate f2/y2 of the second layer equals ka·rs·(r·rs − q)/(es·y1²). -/
theorem second_layer_relative_growth_rate (q r ka kb y1 y2 es f2 rs : ℝ) (hq : 0 < q) (hr : 0 < r) (hka : 0 < ka) (hkb : 0 < kb)
    (hy1 : 0 < y1) (hy2 : 0 < y2) (ees : es = kb / ka) (ef2 : f2 = r * kb / y2 - q * ka / y1)
    (ers : rs = es * y1 / y2) :
    f2 / y2 = ka * rs * (r * rs - q) / (es * y1 ^ 2) := by
  subst ers ef2 ees
  field_simp

/-- Under the two-layer growth equations, the rate of change of r·y1² + 2·q·y1·y2 + p·y2², formed by the chain rule, is 2·(p·r − q²)·(ka + kb), independent of the thicknesses. -/
theorem quadratic_form_of_thicknesses_has_constant_rate (p q r ka kb y1 y2 f1 f2 : ℝ) (hp : 0 < p) (hq : 0 < q) (hr : 0 < r) (hka : 0 < ka)
    (hkb : 0 < kb) (hy1 : 0 < y1) (hy2 : 0 < y2) (ef1 : f1 = p * ka / y1 - q * kb / y2)
    (ef2 : f2 = r * kb / y2 - q * ka / y1) :
    deriv (fun y1 ↦ r * y1 ^ 2 + 2 * q * y1 * y2 + p * y2 ^ 2) y1 * f1 + deriv (fun y2 ↦ r * y1 ^ 2 + 2 * q * y1 * y2 + p * y2 ^ 2) y2 * f2 = 2 * (p * r - q ^ 2) * (ka + kb) := by
  subst ef2 ef1
  have hder1 : HasDerivAt (fun y1 ↦ r * y1 ^ 2 + 2 * q * y1 * y2 + p * y2 ^ 2) _ y1 :=
    ((((hasDerivAt_id' _).fun_pow 2).const_mul r).fun_add (((hasDerivAt_id' _).const_mul (2 * q)).mul_const y2)).add_const (p * y2 ^ 2)
  have hder2 : HasDerivAt (fun y2 ↦ r * y1 ^ 2 + 2 * q * y1 * y2 + p * y2 ^ 2) _ y2 :=
    (((hasDerivAt_id' _).const_mul (2 * q * y1)).const_add (r * y1 ^ 2)).fun_add (((hasDerivAt_id' _).fun_pow 2).const_mul p)
  rw [hder1.deriv, hder2.deriv]
  field_simp
  ring

/-- With c1 = 1/3 and c2 = 1/2, the change of μ_Si − μ_Pd across the Pd₂Si layer is −3 times 3·g1 − 2·g2 − g0, the Gibbs energy of the reaction Pd + PdSi → Pd₂Si. -/
theorem pd2si_potential_step_from_reaction_gibbs_energy (g0 g1 g2 c1 c2 : ℝ) (hg0 : 0 < g0) (hg1 : 0 < g1) (hg2 : 0 < g2) (hne : c2 - c1 ≠ 0)
    (ec1 : c1 = 1 / 3) (ec2 : c2 = 1 / 2) :
    (g2 - g1) / (c2 - c1) - (g1 - g0) / c1 = (-3) * (3 * g1 - 2 * g2 - g0) := by
  subst ec2 ec1
  ring

/-- With c1 = 1/3 and c2 = 1/2, the change of μ_Si − μ_Pd across the PdSi layer is −2 times 4·g2 − 3·g1 − g3, the Gibbs energy of the reaction Pd₂Si + Si → 2 PdSi. -/
theorem pdsi_potential_step_from_reaction_gibbs_energy (g1 g2 g3 c1 c2 : ℝ) (hg1 : 0 < g1) (hg2 : 0 < g2) (hg3 : 0 < g3) (hne : 1 - c2 ≠ 0)
    (hne1 : c2 - c1 ≠ 0) (ec1 : c1 = 1 / 3) (ec2 : c2 = 1 / 2) :
    (g3 - g2) / (1 - c2) - (g2 - g1) / (c2 - c1) = (-2) * (4 * g2 - 3 * g1 - g3) := by
  subst ec2 ec1
  ring

/-- With c1 = 1/3 and c2 = 1/2, the flux combination pn·Ja − qn·Jb in the growth equation of Pd₂Si equals 3·(Ja/c1 − Jb/c2), that is, 9·Ja − 6·Jb. -/
theorem pd2si_growth_flux_combination (Ja Jb c1 c2 qn pn : ℝ) (hJa : 0 < Ja) (hJb : 0 < Jb) (hne : c2 - c1 ≠ 0)
    (ec1 : c1 = 1 / 3) (ec2 : c2 = 1 / 2) (eqn : qn = 1 / (c2 - c1)) (epn : pn = qn + 1 / c1) :
    3 * (Ja / c1 - Jb / c2) = pn * Ja - qn * Jb := by
  subst epn eqn ec2 ec1
  ring

/-- With c1 = 1/3 and c2 = 1/2, the flux combination rn·Jb − qn·Ja in the growth equation of PdSi equals 2·Jb/c2 − 2·(Ja/c1 − Jb/c2), that is, 8·Jb − 6·Ja. -/
theorem pdsi_growth_flux_combination (Ja Jb c1 c2 qn rn : ℝ) (hJa : 0 < Ja) (hJb : 0 < Jb) (hne : c2 - c1 ≠ 0)
    (hne1 : 1 - c2 ≠ 0) (ec1 : c1 = 1 / 3) (ec2 : c2 = 1 / 2) (eqn : qn = 1 / (c2 - c1))
    (ern : rn = qn + 1 / (1 - c2)) :
    2 * Jb / c2 - 2 * (Ja / c1 - Jb / c2) = rn * Jb - qn * Ja := by
  subst ern eqn ec2 ec1
  ring

end DiffusionControlledGrowthOfCompoundLayers
